import Mathlib

/-!
# Energy balance and terminal speed of the ion jet from a cathode spot

A steady, quasineutral plasma expands into vacuum. Cold ions of mass m, charge Qe, density n and speed v are pushed by massless, adiabatic electrons of temperature T and pressure p = QnkT ∝ n^γ, with no magnetic field, friction, heating or ionisation. The sound speed c obeys c² = γQkT/m; at the sonic section, where v = c, it is cₛ and the temperature is Tₛ.

For γ = 5/3, the energy per ion, mv²/2 + (5/2)QkT, is conserved. Here u = v/cₛ and th = T/Tₛ. In units of QkTₛ, the ion's kinetic energy is (5/6)u² and its electrons' enthalpy is (5/2)th.

For general γ > 1, write s = γ − 1. The conserved quantity v²/2 + c²/(γ − 1) equals cₛ²(1/2 + 1/s). As c → 0, the squared terminal speed in units of cₛ² is therefore 2(1/2 + 1/s).
-/

open Real

namespace EnergyBalanceAndTerminalSpeedOf

/-- For γ = 5/3, if the temperature ratio is th = (4 − u²)/3 at a speed u > 0, the ion's kinetic energy and its electrons' enthalpy add up to 10/3 in units of QkTₛ. -/
theorem kinetic_energy_plus_enthalpy_eq_ten_thirds (u th : ℝ) (hu : 0 < u) (eth : th = (4 - u ^ 2) / 3) :
    5 / 6 * u ^ 2 + 5 / 2 * th = 10 / 3 := by
  subst eth
  ring

/-- For γ = 1 + s > 1, the expression 2(1/2 + 1/s) for the squared ratio of terminal speed to cₛ equals (γ + 1)/(γ − 1). -/
theorem terminal_speed_ratio_sq_eq_gamma_add_one_div_gamma_sub_one (s : ℝ) (hs : 0 < s) (hne : 1 + s - 1 ≠ 0) :
    2 * (1 / 2 + 1 / s) = (1 + s + 1) / (1 + s - 1) := by
  field_simp
  ring

end EnergyBalanceAndTerminalSpeedOf
